import Mathlib

/-!
# Sticking probability of oxygen atoms from plasma oxidation of silicon

Oxygen atoms of mass m, partial pressure ps and thermal energy kT (Boltzmann's constant times temperature) reach initially bare silicon with flux ps/√(2π·m·kT). A fraction s sticks, giving the stuck flux J. These atoms diffuse through the oxide with diffusivity Dd, are lost at rate 1/τ, and react instantly at the silicon; L = √(Dd·τ) is their loss length. The steady concentration at depth x in an oxide of thickness Xs is

c(x) = J·L·sinh((Xs − x)/L)/(Dd·cosh(Xs/L)).

With n the number density of SiO₂ formula units, the growth rate without loss would be the ceiling R = J/(2n), written Rs in the theorems. In this model, a thickness Xs reached at time ts gives R = L·sinh(Xs/L)/ts, and the sticking probability is s = 2·n·Rs·√(2π·m·kT)/ps. These expressions are taken as given, and all parameters are positive.
-/

open Real

namespace StickingProbabilityOfOxygenAtomsFrom

/-- For the concentration profile c(x), the diffusive flux −Dd·c′(0) at the oxide surface equals the flux J of stuck atoms. -/
theorem surface_diffusion_flux_eq_stuck_flux (L Xs J Dd : ℝ) (hL : 0 < L) (hXs : 0 < Xs) (hJ : 0 < J) (hDd : 0 < Dd) :
    (-Dd) * deriv (fun x ↦ J * L * sinh ((Xs - x) / L) / (Dd * cosh (Xs / L))) 0 = J := by
  have hder : HasDerivAt (fun x ↦ J * L * sinh ((Xs - x) / L) / (Dd * cosh (Xs / L))) _ 0 :=
    ((((hasDerivAt_id' _).const_sub Xs).div_const L).sinh.const_mul (J * L)).div_const (Dd * cosh (Xs / L))
  rw [hder.deriv]
  field_simp
  ring

/-- At fixed loss length and time, the inferred ceiling rate R = L·sinh(Xs/L)/ts has logarithmic sensitivity Xs·∂(ln R)/∂Xs = u·coth u to the thickness, where u = Xs/L. -/
theorem log_sensitivity_of_ceiling_rate_to_thickness (L Xs ts : ℝ) (hL : 0 < L) (hXs : 0 < Xs) (hts : 0 < ts) :
    Xs * deriv (fun Xs ↦ log (L * sinh (Xs / L) / ts)) Xs = Xs / L / tanh (Xs / L) := by
  have hder : HasDerivAt (fun Xs ↦ log (L * sinh (Xs / L) / ts)) _ Xs :=
    ((((hasDerivAt_id' _).div_const L).sinh.const_mul L).div_const ts).log (by positivity)
  rw [hder.deriv]
  rw [Real.tanh_eq_sinh_div_cosh]
  field_simp

/-- With the ceiling rate, oxide density, atomic mass and temperature fixed, the inferred sticking probability has logarithmic sensitivity ps·∂(ln s)/∂ps = −1 to the oxygen-atom partial pressure. -/
theorem log_sensitivity_of_sticking_probability_to_pressure (n m kT Rs ps : ℝ) (hn : 0 < n) (hm : 0 < m) (hkT : 0 < kT) (hRs : 0 < Rs) (hps : 0 < ps) :
    ps * deriv (fun ps ↦ log (2 * n * Rs * √(2 * π * m * kT) / ps)) ps = -1 := by
  have hder : HasDerivAt (fun ps ↦ log (2 * n * Rs * √(2 * π * m * kT) / ps)) _ ps :=
    ((hasDerivAt_const _ (2 * n * Rs * √(2 * π * m * kT))).fun_div (hasDerivAt_id' _) (by positivity)).log (by positivity)
  rw [hder.deriv]
  field_simp
  ring

end StickingProbabilityOfOxygenAtomsFrom
